import Mathlib

/-!
# Electronegativity equalisation: atomic energy parabolas and the energy of a neutral diatomic molecule

An atom with continuous net charge q (in elementary charges, positive after electron loss) is assigned the energy χq + ½Jq² relative to the neutral atom, with electronegativity χ and hardness J, the full second derivative. Two atoms A and B add their Coulomb coupling times the product of their charges.

For one atom, ip is the ionisation energy and ea the energy released on gaining an electron. For the pair, xa and xb are the electronegativities, ja and jb the hardnesses, and jab the coupling at a fixed distance. All these energies are assumed positive. Etrial is the total energy with trial charge y on A and −y on B, and Ds = ja + jb − 2·jab is its second derivative with respect to y. Eions = (xa + ja/2) − (xb − jb/2) − jab is the energy of the ion pair A⁺B⁻ relative to the neutral atoms.
-/

open Real

namespace ElectronegativityEqualisationAtomicEnergyParabolasAnd

/-- With the Mulliken electronegativity (ip + ea)/2 and the hardness ip − ea, the atomic energy at charge +1 equals the ionisation energy ip. -/
theorem parabola_at_cation_eq_ionisation_energy (ip ea : ℝ) (hip : 0 < ip) (hea : 0 < ea) :
    (ip + ea) / 2 * 1 + (ip - ea) * 1 ^ 2 / 2 = ip := by
  ring

/-- With the Mulliken electronegativity (ip + ea)/2 and the hardness ip − ea, the atomic energy at charge −1 equals −ea, minus the electron affinity. -/
theorem parabola_at_anion_eq_neg_electron_affinity (ip ea : ℝ) (hip : 0 < ip) (hea : 0 < ea) :
    (ip + ea) / 2 * (-1) + (ip - ea) * (-1) ^ 2 / 2 = -ea := by
  ring

/-- The total energy with charge +1 on A and −1 on B equals Eions: the ionisation energy xa + ja/2 of A, minus the electron affinity xb − jb/2 of B, minus the coupling jab. -/
theorem energy_at_full_transfer_eq_ion_pair_energy (xa xb ja jb jab Eions : ℝ) (hxa : 0 < xa) (hxb : 0 < xb) (hja : 0 < ja) (hjb : 0 < jb)
    (hjab : 0 < jab) (eEions : Eions = xa + ja / 2 - (xb - jb / 2) - jab) :
    xa * 1 - xb * 1 + ja * 1 ^ 2 / 2 + jb * 1 ^ 2 / 2 - jab * 1 ^ 2 = Eions := by
  subst eEions
  ring

/-- The total energy with charge y on A and −y on B equals y times the ion-pair energy Eions, minus Ds·y(1 − y)/2. -/
theorem trial_energy_eq_linear_term_minus_curvature_term (xa xb ja jb jab y Ds Eions Etrial : ℝ) (hxa : 0 < xa) (hxb : 0 < xb) (hja : 0 < ja)
    (hjb : 0 < jb) (hjab : 0 < jab) (eDs : Ds = ja + jb - 2 * jab)
    (eEions : Eions = xa + ja / 2 - (xb - jb / 2) - jab)
    (eEtrial : Etrial = xa * y - xb * y + ja * y ^ 2 / 2 + jb * y ^ 2 / 2 - jab * y ^ 2) :
    Etrial = y * Eions - Ds * y * (1 - y) / 2 := by
  subst eEtrial eEions eDs
  ring

end ElectronegativityEqualisationAtomicEnergyParabolasAnd
